import Mathlib

/-!
# Vapour pressure of a metal halide over condensed phases as a function of halogen activity

An ideal gaseous halide MXₙ at partial pressure p is in equilibrium with pure condensed phases MXₘ at fixed temperature T. A reservoir fixes the halogen activity a = √(p(X₂)/p°), with p° the standard pressure. x and xp are values of ln a; s stands for p/p°. ml, mc, mh count halogen atoms per metal atom in three condensed phases, nv in the gaseous molecule; all are taken positive. gl, gm, gh, Gv are the respective standard Gibbs energies of formation divided by RT. Phase mc has reduced potential gm − mc·x, and over it ln(p/p°) follows the pressure line gm − Gv + (nv − mc)·x; likewise for ml and mh. The phase of lowest reduced potential is stable. The chord is the straight line through (ml, gl) and (mh, gh); dl is a positive depth below it.
-/

open Real

namespace VapourPressureOfAMetalHalide

/-- The derivative of s·(Gv − nv·x + ln s − 1) with respect to s, taken at the mass-action pressure s = exp(gm − Gv + (nv − mc)·x), equals the reduced potential gm − mc·x of the condensed phase. -/
theorem derivative_at_mass_action_pressure_eq_reduced_potential (x gm Gv mc nv : ℝ) (hmc : 0 < mc) (hnv : 0 < nv) :
    deriv (fun s ↦ s * (Gv - nv * x + log s - 1)) (exp (gm - Gv + (nv - mc) * x)) = gm - mc * x := by
  have hder : HasDerivAt (fun s ↦ s * (Gv - nv * x + log s - 1)) _ (exp (gm - Gv + (nv - mc) * x)) :=
    (hasDerivAt_id' _).fun_mul ((((hasDerivAt_id' _).log (by positivity)).const_add (Gv - nv * x)).sub_const 1)
  rw [hder.deriv]
  simp
  ring

/-- The reduced potential of phase mh minus that of phase ml at x, added to the opposite difference at xp, equals (mh − ml)·(xp − x), whatever the Gibbs energies. -/
theorem gibbs_energies_cancel_in_sum_of_potential_gaps (x xp gl gh ml mh : ℝ) (hml : 0 < ml) (hmh : 0 < mh) :
    gh - mh * x - (gl - ml * x) + (gl - ml * xp - (gh - mh * xp)) = (mh - ml) * (xp - x) := by
  ring

/-- For three distinct compositions, the log activity at which phases mc and mh have equal reduced potential, minus that at which ml and mc do, equals (mh − ml)/((mh − mc)·(mc − ml)) times the height of the chord at mc minus gm. -/
theorem crossing_gap_proportional_to_depth_below_chord (gl gm gh ml mc mh : ℝ) (hml : 0 < ml) (hmc : 0 < mc) (hmh : 0 < mh) (hne : mh - mc ≠ 0)
    (hne1 : mc - ml ≠ 0) (hne2 : (mh - mc) * (mc - ml) ≠ 0) (hne3 : mh - ml ≠ 0) :
    (gh - gm) / (mh - mc) - (gm - gl) / (mc - ml) = (mh - ml) / ((mh - mc) * (mc - ml)) * (((mh - mc) * gl + (mc - ml) * gh) / (mh - ml) - gm) := by
  field_simp
  ring

/-- At x = (gh − gl)/(mh − ml), where the distinct phases ml and mh have equal reduced potential, the pressure line of phase ml equals the height of the chord at nv minus Gv. -/
theorem pressure_line_ml_at_crossing_eq_chord_minus_gas_energy (gl gh Gv ml nv mh : ℝ) (hml : 0 < ml) (hnv : 0 < nv) (hmh : 0 < mh) (hne : mh - ml ≠ 0) :
    gl - Gv + (nv - ml) * ((gh - gl) / (mh - ml)) = ((mh - nv) * gl + (nv - ml) * gh) / (mh - ml) - Gv := by
  field_simp
  ring

/-- At x = (gh − gl)/(mh − ml), the pressure line of phase mh also equals the height of the chord at nv minus Gv. -/
theorem pressure_line_mh_at_crossing_eq_chord_minus_gas_energy (gl gh Gv ml nv mh : ℝ) (hml : 0 < ml) (hnv : 0 < nv) (hmh : 0 < mh) (hne : mh - ml ≠ 0) :
    gh - Gv + (nv - mh) * ((gh - gl) / (mh - ml)) = ((mh - nv) * gl + (nv - ml) * gh) / (mh - ml) - Gv := by
  field_simp
  ring

/-- The pressure lines of the distinct phases ml and mh, weighted by λ = (mh − nv)/(mh − ml) and 1 − λ respectively, sum at every x to the height of the chord at nv minus Gv. -/
theorem weighted_pressure_lines_independent_of_activity (x gl gh Gv ml nv mh : ℝ) (hml : 0 < ml) (hnv : 0 < nv) (hmh : 0 < mh)
    (hne : mh - ml ≠ 0) :
    (mh - nv) / (mh - ml) * (gl - Gv + (nv - ml) * x) + (1 - (mh - nv) / (mh - ml)) * (gh - Gv + (nv - mh) * x) = ((mh - nv) * gl + (nv - ml) * gh) / (mh - ml) - Gv := by
  field_simp
  ring

/-- Take ml, nv, mh distinct and a condensed phase of the gas's composition nv whose Gibbs energy divided by RT lies dl below the chord. The log activity at which it has the same reduced potential as phase mh, minus that at which it has the same as phase ml, equals dl·(1/(nv − ml) + 1/(mh − nv)). -/
theorem plateau_width_from_depth_below_chord (gl gh dl ml nv mh : ℝ) (hdl : 0 < dl) (hml : 0 < ml) (hnv : 0 < nv) (hmh : 0 < mh)
    (hne : mh - nv ≠ 0) (hne1 : mh - ml ≠ 0) (hne2 : nv - ml ≠ 0) :
    (gh - (((mh - nv) * gl + (nv - ml) * gh) / (mh - ml) - dl)) / (mh - nv) - (((mh - nv) * gl + (nv - ml) * gh) / (mh - ml) - dl - gl) / (nv - ml) = dl * (1 / (nv - ml) + 1 / (mh - nv)) := by
  field_simp
  ring

end VapourPressureOfAMetalHalide
